import Mathlib

/-!
# WC reaction Gibbs energies from W₂C-restricted equilibria

W₂C is deposited from an ideal gas of WF₆, CH₄, H₂ and HF, with equilibrium computed while solid WC is excluded. The partial pressures divided by the standard pressure are a (CH₄), b (H₂), d (HF) and w (WF₆); t is RT, and e is the precipitation affinity of WC per mole. The theorems take these quantities, including e, as positive.

The premises are two formulas for standard reaction Gibbs energies. For W₂C + CH₄ → 2 WC + 2 H₂,
gs = t(ln a − 2 ln b) − 2e.
For 2 WF₆ + CH₄ + 4 H₂ → W₂C + 12 HF,
qs = t(2 ln w + ln a + 4 ln b − 12 ln d).
Half the sum of these reactions is the WC deposition, WF₆ + CH₄ + H₂ → WC + 6 HF.
-/

open Real

namespace WcReactionGibbsEnergiesFromW

/-- For the Gibbs energy t(ln a − 2 ln b) − 2e of converting W₂C to WC, the squares of a times the derivative in a, b times the derivative in b, and the derivative in the affinity e add up to t²(1 + 4) + 4. -/
theorem carburization_gibbs_energy_squared_sensitivities_sum (a b e t : ℝ) (ha : 0 < a) (hb : 0 < b) (he : 0 < e) (ht : 0 < t) :
    (a * deriv (fun a ↦ t * (log a - 2 * log b) - 2 * e) a) ^ 2 + (b * deriv (fun b ↦ t * (log a - 2 * log b) - 2 * e) b) ^ 2 + (deriv (fun e ↦ t * (log a - 2 * log b) - 2 * e) e) ^ 2 = t ^ 2 * (1 + 4) + 4 := by
  have hder1 : HasDerivAt (fun a ↦ t * (log a - 2 * log b) - 2 * e) _ a :=
    ((((hasDerivAt_id' _).log (by positivity)).sub_const (2 * log b)).const_mul t).sub_const (2 * e)
  have hder2 : HasDerivAt (fun b ↦ t * (log a - 2 * log b) - 2 * e) _ b :=
    (((((hasDerivAt_id' _).log (by positivity)).const_mul 2).const_sub (log a)).const_mul t).sub_const (2 * e)
  have hder3 : HasDerivAt (fun e ↦ t * (log a - 2 * log b) - 2 * e) _ e :=
    ((hasDerivAt_id' _).const_mul 2).const_sub (t * (log a - 2 * log b))
  rw [hder1.deriv, hder2.deriv, hder3.deriv]
  field_simp
  ring

/-- Given the formulas for gs and qs, the standard Gibbs energy of WC deposition, (gs + qs)/2, equals t(ln w + ln a + ln b − 6 ln d) − e. -/
theorem wc_deposition_gibbs_energy_from_pressures_and_affinity (d a b e w t gs qs : ℝ) (hd : 0 < d) (ha : 0 < a) (hb : 0 < b) (he : 0 < e) (hw : 0 < w)
    (ht : 0 < t) (egs : gs = t * (log a - 2 * log b) - 2 * e)
    (eqs : qs = t * (2 * log w + log a + 4 * log b - 12 * log d)) :
    (gs + qs) / 2 = t * (log w + log a + log b - 6 * log d) - e := by
  subst eqs egs
  ring

end WcReactionGibbsEnergiesFromW
